import Mathlib

/-!
# Mass asymmetry and hyperfine g–u mixing in the hydrogen molecular ion

A one-electron molecular ion (H₂⁺, HD⁺) has electron mass m and nuclear masses m1, m2. The momentum P is conjugate to the internuclear separation, and p to the electron position measured from the nuclear midpoint; both are represented by single Cartesian components. In the centre-of-mass frame the nuclei have momenta P − p/2 and −P − p/2. The mass-asymmetry term −(1/m1 − 1/m2)·P·p/2 vanishes in H₂⁺.

In H₂⁺ near dissociation, the electron–proton hyperfine contact interaction, with coupling constant x, mixes g and u states. One rotationless vibrational level of each is kept, g para and u ortho, with total spin 1/2, spin-free separation Ds = E_g − E_u and radial overlap fs. Their coupling is W = √3·x·fs/4, their diagonal energies differ by d = Ds + x/2, and their mixing angle is θ = arctan(2W/d)/2.
-/

open Real

namespace MassAsymmetryAndHyperfineGU

/-- For positive masses and positive P and p, the kinetic energy of the electron and the two nuclei in the centre-of-mass frame equals p²/(2m) + (1/m1 + 1/m2)(P² + p²/4)/2 plus the mass-asymmetry term −(1/m1 − 1/m2)·P·p/2. -/
theorem kinetic_energy_splits_off_mass_asymmetry_term (P p m1 m2 m : ℝ) (hP : 0 < P) (hp : 0 < p) (hm1 : 0 < m1) (hm2 : 0 < m2) (hm : 0 < m) :
    p ^ 2 / (2 * m) + (P - p / 2) ^ 2 / (2 * m1) + ((-P) - p / 2) ^ 2 / (2 * m2) = p ^ 2 / (2 * m) + (1 / m1 + 1 / m2) * (P ^ 2 + p ^ 2 / 4) / 2 - (1 / m1 - 1 / m2) * P * p / 2 := by
  ring

/-- Half the difference between the mass-asymmetry term at P = −p/2 (nucleus 2 at rest) and at P = p/2 (nucleus 1 at rest) equals (1/m1 − 1/m2)·p²/4. -/
theorem half_difference_of_mass_asymmetry_term (p m1 m2 : ℝ) (hp : 0 < p) (hm1 : 0 < m1) (hm2 : 0 < m2) :
    ((-(1 / m1 - 1 / m2)) * ((-p) / 2) * p / 2 - (-(1 / m1 - 1 / m2)) * (p / 2) * p / 2) / 2 = (1 / m1 - 1 / m2) * p ^ 2 / 4 := by
  ring

/-- For positive Ds and fs, the derivative of the ortho–para mixing angle θ with respect to the contact constant x, at x = 0, is √3·fs/(4·Ds). -/
theorem mixing_angle_slope_at_zero_contact_constant (Ds fs : ℝ) (hDs : 0 < Ds) (hfs : 0 < fs) (hne : Ds + 0 / 2 ≠ 0) :
    deriv (fun x ↦ arctan (2 * (√3 * x * fs / 4) / (Ds + x / 2)) / 2) 0 = √3 * fs / (4 * Ds) := by
  have hder : HasDerivAt (fun x ↦ arctan (2 * (√3 * x * fs / 4) / (Ds + x / 2)) / 2) _ 0 :=
    ((((((hasDerivAt_id' _).const_mul (√3)).mul_const fs).div_const 4).const_mul 2).fun_div (((hasDerivAt_id' _).div_const 2).const_add Ds) (by positivity)).arctan.div_const 2
  rw [hder.deriv]
  field_simp
  ring

end MassAsymmetryAndHyperfineGU
